import Mathlib

/-!
# Moment bound on the polarisability with an inexact gap

A particle in one dimension occupies a nondegenerate ground state (ħ=m=|q|=1). At least two distinct excitation energies ωₖ carry oscillator strength fₖ>0; the lowest is Gap. With Sⱼ=Σfₖωₖʲ, the symbols s0, s1, sm denote S₀, S₁ (assumed finite), S₋₁; a=S₋₂ is the static polarisability, and Ds=s1·sm−s0². X=(1+ee)/Gap is the reciprocal of an estimated gap, so ee>0 means an underestimate.

Cauchy–Schwarz bounds a from below by sm²/s0 and, provided X≥1/Gap, from above by

Us = X·sm − (X·s0−sm)²/(X·s1−s0).

These bounds are taken as given; the theorems are identities concerning Us.

For an infinite square well of width π/√2, the inputs are Gap=3, s0=1, s1=4, sm=(π²−6)/12. There U0 is Us at the true gap (ee=0), k1 is the coefficient of the term linear in ee in Us−U0, and rem is the remainder.
-/

open Real

namespace MomentBoundOnThePolarisabilityWith

/-- For X·s1 − s0 ≠ 0, the bound expression Us splits into the linear term Ds·X/s1, the constant (s0³ + 2·s0·Ds)/s1² and the pole term −Ds²/(s1²·(X·s1 − s0)). -/
theorem upper_bound_partial_fraction_form (s0 s1 sm X Ds Us : ℝ) (hs0 : 0 < s0) (hs1 : 0 < s1) (hsm : 0 < sm) (hX : 0 < X)
    (hne : X * s1 - s0 ≠ 0) (hne1 : s1 ^ 2 * (X * s1 - s0) ≠ 0) (eDs : Ds = s1 * sm - s0 ^ 2)
    (eUs : Us = X * sm - (X * s0 - sm) ^ 2 / (X * s1 - s0)) :
    Us = Ds * X / s1 + (s0 ^ 3 + 2 * s0 * Ds) / s1 ^ 2 - Ds ^ 2 / (s1 ^ 2 * (X * s1 - s0)) := by
  subst eUs eDs
  field_simp
  ring

/-- For X·s1 − s0 ≠ 0, the derivative of Us with respect to the inverse gap estimate X is Ds/s1 + Ds²/(s1·(X·s1 − s0)²). -/
theorem upper_bound_derivative_in_inverse_gap_estimate (s0 s1 sm X Ds : ℝ) (hs0 : 0 < s0) (hs1 : 0 < s1) (hsm : 0 < sm) (hX : 0 < X)
    (hne : X * s1 - s0 ≠ 0) (hne1 : s1 * (X * s1 - s0) ^ 2 ≠ 0) (eDs : Ds = s1 * sm - s0 ^ 2) :
    deriv (fun X ↦ X * sm - (X * s0 - sm) ^ 2 / (X * s1 - s0)) X = Ds / s1 + Ds ^ 2 / (s1 * (X * s1 - s0) ^ 2) := by
  subst eDs
  have hder : HasDerivAt (fun X ↦ X * sm - (X * s0 - sm) ^ 2 / (X * s1 - s0)) _ X :=
    ((hasDerivAt_id' _).mul_const sm).fun_sub (((((hasDerivAt_id' _).mul_const s0).sub_const sm).fun_pow 2).fun_div (((hasDerivAt_id' _).mul_const s1).sub_const s0) hne)
  rw [hder.deriv]
  field_simp
  ring

/-- The difference between Us and the polarisability a, multiplied by the nonzero factor X·s1 − s0, equals the quadratic Ds·X² + (s0·sm − a·s1)·X + a·s0 − sm². -/
theorem scaled_excess_over_polarisability_is_quadratic (s0 s1 sm X a Ds Us : ℝ) (hs0 : 0 < s0) (hs1 : 0 < s1) (hsm : 0 < sm) (hX : 0 < X)
    (ha : 0 < a) (hne : X * s1 - s0 ≠ 0) (eDs : Ds = s1 * sm - s0 ^ 2)
    (eUs : Us = X * sm - (X * s0 - sm) ^ 2 / (X * s1 - s0)) :
    (Us - a) * (X * s1 - s0) = Ds * X ^ 2 + (s0 * sm - a * s1) * X + a * s0 - sm ^ 2 := by
  subst eUs eDs
  field_simp
  ring

/-- At X = s0/s1, where the denominator in Us vanishes, the quadratic Ds·X² + (s0·sm − a·s1)·X + a·s0 − sm² takes the value −Ds²/s1². -/
theorem excess_quadratic_value_at_pole (s0 s1 sm a Ds : ℝ) (hs0 : 0 < s0) (hs1 : 0 < s1) (hsm : 0 < sm) (ha : 0 < a)
    (eDs : Ds = s1 * sm - s0 ^ 2) :
    (s1 * sm - s0 ^ 2) * (s0 / s1) ^ 2 + (s0 * sm - a * s1) * (s0 / s1) + a * s0 - sm ^ 2 = (-Ds ^ 2) / s1 ^ 2 := by
  subst eDs
  field_simp
  ring

/-- With the sum-rule estimate s0/sm for the gap, that is X = sm/s0, the expression Us equals the lower bound sm²/s0, provided its denominator is nonzero. -/
theorem sum_rule_gap_estimate_gives_lower_bound (s0 s1 sm : ℝ) (hs0 : 0 < s0) (hs1 : 0 < s1) (hsm : 0 < sm) (hne : sm / s0 * s1 - s0 ≠ 0) :
    sm / s0 * sm - (sm / s0 * s0 - sm) ^ 2 / (sm / s0 * s1 - s0) = sm ^ 2 / s0 := by
  field_simp
  ring

/-- With the square-well values and an underestimated gap (ee > 0), Us − U0 is exactly k1·ee + rem, where k1 = (π² − 9)(3π² − 26)/36 and rem = −(π² − 9)²·ee²/(3(1 + 4·ee)). -/
theorem square_well_bound_shift_for_underestimated_gap (ee Gap U0 k1 rem : ℝ) (hee : 0 < ee) (hne : 1 / Gap * 4 - 1 ≠ 0)
    (hne1 : (1 + ee) / Gap * 4 - 1 ≠ 0) (eGap : Gap = 3)
    (eU0 : U0 = 1 / Gap * ((π ^ 2 - 6) / 12) - (1 / Gap * 1 - (π ^ 2 - 6) / 12) ^ 2 / (1 / Gap * 4 - 1))
    (ek1 : k1 = (π ^ 2 - 9) * (3 * π ^ 2 - 26) / 36)
    (erem : rem = (-(π ^ 2 - 9) ^ 2) * ee ^ 2 / (3 * (1 + 4 * ee))) :
    (1 + ee) / Gap * ((π ^ 2 - 6) / 12) - ((1 + ee) / Gap * 1 - (π ^ 2 - 6) / 12) ^ 2 / ((1 + ee) / Gap * 4 - 1) - U0 = k1 * ee + rem := by
  subst erem ek1 eU0 eGap
  grind

end MomentBoundOnThePolarisabilityWith
